import Mathlib

/-!
# Terrace widths on vicinal Si(001) with and without adatom desorption

A vicinal Si(001) surface has alternating steps A and B. Terrace 1 (ascending step A) and terrace 2 (ascending step B) have fixed total width Ps. Adatoms arrive at rate Fs per site and, with desorption, leave as SiCl₂ with lifetime ts. Their coverage is quasi-static and uniform on each terrace, exceeding the equilibrium coverage ne by mex. A terrace of width Ls sends currents ku·mex and kd·mex into its ascending and descending steps; a step's velocity is the sum of the currents it receives. For terraces 1 and 2, Ka and Kb are the sums ku + kd, u1 and u2 the biases (ku − kd)/(ku + kd), taken positive, and La0 and Lb0 the steady widths without desorption. Both etas and y denote η, the first-order relative correction from desorption to the steady width ratio R₀ = La0/Lb0.
-/

open Real

namespace TerraceWidthsOnVicinalSiWith

/-- Without desorption, at the widths La0 = Ps·u2/(u1 + u2) and Lb0 = Ps·u1/(u1 + u2), steps A and B have the same velocity per unit supply rate. -/
theorem step_velocities_equal_without_desorption (u1 u2 Ps La0 Lb0 : ℝ) (hu1 : 0 < u1) (hu2 : 0 < u2) (hPs : 0 < Ps)
    (eLa0 : La0 = Ps * u2 / (u1 + u2)) (eLb0 : Lb0 = Ps * u1 / (u1 + u2)) :
    (1 + u1) / 2 * La0 + (1 - u2) / 2 * Lb0 = (1 + u2) / 2 * Lb0 + (1 - u1) / 2 * La0 := by
  subst eLb0 eLa0
  ring

/-- Without desorption and at fixed total width Ps, minus the derivative of the velocity of step B less that of step A, per unit supply rate, with respect to the width Ls of terrace 1 equals u1 + u2. -/
theorem restoring_rate_per_supply_eq_sum_of_biases (Ls u1 u2 Ps : ℝ) (hLs : 0 < Ls) (hu1 : 0 < u1) (hu2 : 0 < u2) (hPs : 0 < Ps) :
    -deriv (fun Ls ↦ (1 + u2) / 2 * (Ps - Ls) + (1 - u1) / 2 * Ls - (1 + u1) / 2 * Ls - (1 - u2) / 2 * (Ps - Ls)) Ls = u1 + u2 := by
  have hder : HasDerivAt (fun Ls ↦ (1 + u2) / 2 * (Ps - Ls) + (1 - u1) / 2 * Ls - (1 + u1) / 2 * Ls - (1 - u2) / 2 * (Ps - Ls)) _ Ls :=
    (((((hasDerivAt_id' _).const_sub Ps).const_mul ((1 + u2) / 2)).fun_add ((hasDerivAt_id' _).const_mul ((1 - u1) / 2))).fun_sub ((hasDerivAt_id' _).const_mul ((1 + u1) / 2))).fun_sub (((hasDerivAt_id' _).const_sub Ps).const_mul ((1 - u2) / 2))
  rw [hder.deriv]
  ring

/-- The excess coverage mex = (Fs − ne/ts)·Ls/(ku + kd + Ls/ts) satisfies the adatom balance of a terrace: the currents into its two steps plus the desorption loss equal the supply Fs·Ls. -/
theorem excess_coverage_satisfies_balance_with_desorption (Ls ts ku kd Fs ne mex : ℝ) (hLs : 0 < Ls) (hts : 0 < ts) (hku : 0 < ku) (hkd : 0 < kd)
    (hFs : 0 < Fs) (hne : 0 < ne) (emex : mex = (Fs - ne / ts) * Ls / (ku + kd + Ls / ts)) :
    (ku + kd) * mex + (ne + mex) * Ls / ts = Fs * Ls := by
  subst emex
  field_simp
  ring

/-- At the excess coverage mex = (Fs − ne/ts)·Ls/(ku + kd + Ls/ts), the current into the ascending step minus that into the descending step is the product of the net supply Fs − ne/ts, the bias, the width Ls and the captured fraction 1/(1 + Ls/((ku + kd)·ts)). -/
theorem edge_current_difference_with_desorption (Ls ts ku kd Fs ne mex : ℝ) (hLs : 0 < Ls) (hts : 0 < ts) (hku : 0 < ku) (hkd : 0 < kd)
    (hFs : 0 < Fs) (hne : 0 < ne) (emex : mex = (Fs - ne / ts) * Ls / (ku + kd + Ls / ts)) :
    (ku - kd) * mex = (Fs - ne / ts) * ((ku - kd) / (ku + kd)) * Ls / (1 + Ls / ((ku + kd) * ts)) := by
  subst emex
  field_simp

/-- At the steady widths without desorption, the difference of the two terraces' loss parameters, La0/(Ka·ts) − Lb0/(Kb·ts), equals etas = (Ps/ts)·u1·u2/(u1 + u2)·(1/(u1·Ka) − 1/(u2·Kb)). -/
theorem loss_parameter_difference_closed_form (ts u1 u2 Ka Kb Ps La0 Lb0 etas : ℝ) (hts : 0 < ts) (hu1 : 0 < u1) (hu2 : 0 < u2)
    (hKa : 0 < Ka) (hKb : 0 < Kb) (hPs : 0 < Ps) (eLa0 : La0 = Ps * u2 / (u1 + u2))
    (eLb0 : Lb0 = Ps * u1 / (u1 + u2))
    (eetas : etas = Ps / ts * u1 * u2 / (u1 + u2) * (1 / (u1 * Ka) - 1 / (u2 * Kb))) :
    La0 / (Ka * ts) - Lb0 / (Kb * ts) = etas := by
  subst eetas eLb0 eLa0
  field_simp

/-- For R₀ = 1 and y > 0, the expression β + √(β² + R₀) for the steady width ratio with desorption, where β = (R₀ − 1 + y·(1 + R₀))/2, reduces to y + √(1 + y²). -/
theorem ratio_formula_at_unit_ratio_without_desorption (y : ℝ) (hy : 0 < y) :
    (1 - 1 + y * (1 + 1)) / 2 + √(((1 - 1 + y * (1 + 1)) / 2) ^ 2 + 1) = y + √(1 + y ^ 2) := by
  ring

end TerraceWidthsOnVicinalSiWith
